import Mathlib

/-!
# Noise temperature of an amplifier chain: cascade formula and source mismatch

Linear stages with mutually uncorrelated noise are cascaded. Stages 1, 2, 3 have available power gains g1, g2, g3 (as ratios) and noise temperatures t1, t2, t3; the source has noise temperature ts. Each stage adds its noise temperature to the incoming available noise density divided by Boltzmann's constant k, and multiplies the sum by its gain.

The second amplifier's noise is modelled by uncorrelated input voltage and current sources with spectral densities e² and i². At source resistance R its noise temperature is (e² + i²R²)/(4kR), minimal at R = e/i. An ideal lossless transformer makes the source resistance xx times this optimum, so the noise temperature becomes (xx + 1/xx)/2 times its minimum. All variables are positive.
-/

open Real

namespace NoiseTemperatureOfAnAmplifierChain

/-- The output noise of three cascaded stages, expressed as a temperature, divided by the total gain and reduced by the source temperature ts, equals t1 + t2/g1 + t3/(g1·g2). -/
theorem three_stage_cascade_noise_temperature (g1 g2 g3 t1 t2 t3 ts : ℝ) (hg1 : 0 < g1) (hg2 : 0 < g2) (hg3 : 0 < g3) (ht1 : 0 < t1)
    (ht2 : 0 < t2) (ht3 : 0 < t3) (hts : 0 < ts) :
    g3 * (g2 * (g1 * (ts + t1) + t2) + t3) / (g1 * g2 * g3) - ts = t1 + t2 / g1 + t3 / (g1 * g2) := by
  field_simp
  ring

/-- At xx times the optimum source resistance, the relative rise (xx + 1/xx)/2 − 1 of the second amplifier's noise temperature above its minimum equals (xx − 1)²/(2·xx). -/
theorem relative_noise_temperature_rise_from_source_mismatch (xx : ℝ) (hxx : 0 < xx) :
    (xx + 1 / xx) / 2 - 1 = (xx - 1) ^ 2 / (2 * xx) := by
  field_simp
  ring

end NoiseTemperatureOfAnAmplifierChain
